import Mathlib

/-!
# Gibbs energy, entropy and heat capacity in a model of returning quartz

In a model of SiO₂ at fixed pressure, quartz gives way to tridymite on heating and returns at a higher temperature. The molar Gibbs energies of the two forms are equal at both transitions, and their entropy difference is assumed to be linear in temperature. All differences are tridymite minus quartz, per mole of SiO₂, unless stated otherwise.

T is the absolute temperature. A is the temperature at which tridymite takes over, and w is the width of the tridymite window, so that quartz returns at A + w. s is the entropy difference at A, and dSs is the entropy difference at T.
-/

open Real

namespace GibbsEnergyEntropyAndHeatCapacity

/-- The temperature derivative of the Gibbs energy difference s(T − A)(T − A − w)/w is minus the entropy difference s(2A + w − 2T)/w. -/
theorem deriv_gibbs_difference_eq_neg_entropy_difference (T A w s dSs : ℝ) (hT : 0 < T) (hA : 0 < A) (hw : 0 < w) (hs : 0 < s)
    (edSs : dSs = s * (2 * A + w - 2 * T) / w) :
    deriv (fun T ↦ s * (T - A) * (T - A - w) / w) T = -dSs := by
  subst edSs
  have hder : HasDerivAt (fun T ↦ s * (T - A) * (T - A - w) / w) _ T :=
    ((((hasDerivAt_id' _).sub_const A).const_mul s).fun_mul (((hasDerivAt_id' _).sub_const A).sub_const w)).div_const w
  rw [hder.deriv]
  ring

/-- For the linear entropy difference s(2A + w − 2T)/w, −T times its temperature derivative equals 2sT/w. This is the molar heat capacity of quartz minus that of tridymite. -/
theorem heat_capacity_difference_of_linear_entropy_difference (T A w s : ℝ) (hT : 0 < T) (hA : 0 < A) (hw : 0 < w) (hs : 0 < s) :
    (-T) * deriv (fun T ↦ s * (2 * A + w - 2 * T) / w) T = 2 * s * T / w := by
  have hder : HasDerivAt (fun T ↦ s * (2 * A + w - 2 * T) / w) _ T :=
    ((((hasDerivAt_id' _).const_mul 2).const_sub (2 * A + w)).const_mul s).div_const w
  rw [hder.deriv]
  ring

end GibbsEnergyEntropyAndHeatCapacity
